import Mathlib

/-!
# Elastic energy of a substrate under a wrinkled film

A stiff film wrinkles as A cos kx on an isotropic, linearly elastic half-space z > 0 in plane strain. The substrate displacements are u_x = U(s) sin kx and u_z = W(s) cos kx, with s = kz and W(0) = A, and vanish at great depth. At a given depth, Ud and Wd are the values of U and W, and dUd and dWd their derivatives with respect to s.

With the shear modulus μ and the uniaxial-strain modulus M, mq is M/μ and q is (M − μ)/(M + μ). Poisson's ratio is nu, and q = 1/(3 − 4nu). F is the elastic energy density averaged over x, times 4/k². The minimum of ∫F ds over all depths is μA²·4q/(1 + q) if the surface can move tangentially without shear traction, and μA²(1 + q) if its tangential displacement is forbidden.
-/

open Real

namespace ElasticEnergyOfASubstrateUnder

/-- For positive q ≠ 1 and positive values of U, W and their derivatives, F/μ equals a sum of two squares, the first weighted by M/μ, minus the derivative of (1 + q)(U² + W²) + 2(1 − q)UW with respect to s. -/
theorem energy_density_eq_squares_sub_depth_derivative (Ud Wd dUd dWd q mq : ℝ) (hUd : 0 < Ud) (hWd : 0 < Wd) (hdUd : 0 < dUd) (hdWd : 0 < dWd)
    (hq : 0 < q) (hne : 1 - q ≠ 0) (emq : mq = (1 + q) / (1 - q)) :
    mq * (Ud ^ 2 + dWd ^ 2) + 2 * (mq - 2) * Ud * dWd + (dUd - Wd) ^ 2 = mq * (dWd + q * Ud + (1 - q) * Wd) ^ 2 + (dUd + (1 + q) * Ud - q * Wd) ^ 2 - 2 * (1 + q) * (Ud * dUd + Wd * dWd) - 2 * (1 - q) * (dUd * Wd + Ud * dWd) := by
  subst emq
  field_simp
  ring

/-- The coefficient 4q/(1 + q) of the minimum energy for free tangential displacement equals 1/(1 − ν), where ν is Poisson's ratio. -/
theorem free_tangential_energy_coefficient_from_poisson_ratio (nu : ℝ) (hnu : 0 < nu) (hne : 1 + 1 / (3 - 4 * nu) ≠ 0) (hne1 : 3 - 4 * nu ≠ 0)
    (hne2 : 1 - nu ≠ 0) :
    4 * (1 / (3 - 4 * nu)) / (1 + 1 / (3 - 4 * nu)) = 1 / (1 - nu) := by
  grind

/-- The ratio (1 + q)²/(4q) of the substrate stiffness with forbidden tangential surface displacement to that with free displacement equals 4(1 − ν)²/(3 − 4ν), where ν is Poisson's ratio. -/
theorem fixed_to_free_stiffness_ratio_from_poisson_ratio (nu : ℝ) (hnu : 0 < nu) (hne : 4 * (1 / (3 - 4 * nu)) ≠ 0) (hne1 : 3 - 4 * nu ≠ 0) :
    (1 + 1 / (3 - 4 * nu)) ^ 2 / (4 * (1 / (3 - 4 * nu))) = 4 * (1 - nu) ^ 2 / (3 - 4 * nu) := by
  field_simp
  ring

end ElasticEnergyOfASubstrateUnder
